import Mathlib

/-!
# Fluorine atoms in a helium flow tube: wall loss and three-body recombination

Fluorine atoms move as a plug through a tube, in helium of density M. Temperature, M and flow velocity are constant, the atom density n is uniform over each cross-section, and no reaction returns atoms to the gas. Atoms are lost at the wall (rate constant k_w) and by F + F + M → F₂ + M (k_r·M·n² events per volume and time), so dn/dt = −k_w·n − 2k_r·M·n², with inlet density n₀.

In the theorems, th = k_w·t is the residence time t in wall lifetimes, and b = 2k_r·M·n₀/k_w is the ratio of recombination loss to wall loss at the inlet. The remaining fraction y = n/n₀ is given by y = exp(−th)/(1 + b(1 − exp(−th))). Further, ep = 1/b, Y = b·y = 2k_r·M·n/k_w is the rescaled density, and q stands for exp(−th).
-/

open Real

namespace FluorineAtomsInAHeliumFlow

/-- For positive th and b, the fraction y = exp(−th)/(1 + b(1 − exp(−th))) satisfies the dimensionless rate law dy/dth = −y − b·y². -/
theorem remaining_fraction_satisfies_rate_law (th b y : ℝ) (hth : 0 < th) (hb : 0 < b) (hne : 1 + b * (1 - exp (-th)) ≠ 0)
    (ey : y = exp (-th) / (1 + b * (1 - exp (-th)))) :
    deriv (fun th ↦ exp (-th) / (1 + b * (1 - exp (-th)))) th = (-y) - b * y ^ 2 := by
  subst ey
  have hder : HasDerivAt (fun th ↦ exp (-th) / (1 + b * (1 - exp (-th)))) _ th :=
    (hasDerivAt_id' _).fun_neg.exp.fun_div ((((hasDerivAt_id' _).fun_neg.exp.const_sub 1).const_mul b).const_add 1) hne
  rw [hder.deriv]
  field_simp

/-- The expression for the remaining fraction equals 1 at the inlet, th = 0. -/
theorem remaining_fraction_is_one_at_inlet (b : ℝ) (hb : 0 < b) (hne : 1 + b * (1 - exp (-0)) ≠ 0) :
    exp (-0) / (1 + b * (1 - exp (-0))) = 1 := by
  norm_num

/-- At the inlet, the derivative of the remaining fraction with respect to th is −(1 + b), the sum of the wall term −1 and the recombination term −b. -/
theorem initial_slope_of_remaining_fraction (b : ℝ) (hb : 0 < b) (hne : 1 + b * (1 - exp (-0)) ≠ 0) :
    deriv (fun th ↦ exp (-th) / (1 + b * (1 - exp (-th)))) 0 = -(1 + b) := by
  have hder : HasDerivAt (fun th ↦ exp (-th) / (1 + b * (1 - exp (-th)))) _ 0 :=
    (hasDerivAt_id' _).fun_neg.exp.fun_div ((((hasDerivAt_id' _).fun_neg.exp.const_sub 1).const_mul b).const_add 1) (by positivity)
  rw [hder.deriv]
  simp
  ring

/-- At fixed positive th, the derivative of the remaining fraction with respect to b at b = 0 is −exp(−th)·(1 − exp(−th)). -/
theorem weak_recombination_first_order_coefficient (th : ℝ) (hth : 0 < th) (hne : 1 + 0 * (1 - exp (-th)) ≠ 0) :
    deriv (fun b ↦ exp (-th) / (1 + b * (1 - exp (-th)))) 0 = (-exp (-th)) * (1 - exp (-th)) := by
  have hder : HasDerivAt (fun b ↦ exp (-th) / (1 + b * (1 - exp (-th)))) _ 0 :=
    (hasDerivAt_const _ (exp (-th))).fun_div (((hasDerivAt_id' _).mul_const (1 - exp (-th))).const_add 1) (by positivity)
  rw [hder.deriv]
  ring

/-- With b = 1/ep, the remaining fraction divided by ep equals the rescaled density Y = exp(−th)/(ep + 1 − exp(−th)). -/
theorem rescaled_density_in_terms_of_inverse_loss_ratio (th ep Y : ℝ) (hth : 0 < th) (hep : 0 < ep) (hne : ep + 1 - exp (-th) ≠ 0)
    (hne1 : 1 + 1 / ep * (1 - exp (-th)) ≠ 0) (eY : Y = exp (-th) / (ep + 1 - exp (-th))) :
    exp (-th) / (1 + 1 / ep * (1 - exp (-th))) / ep = Y := by
  subst eY
  simp only [Real.exp_add, Real.exp_sub, Real.exp_neg]
  field_simp
  ring

/-- At fixed positive th, the derivative of the rescaled density exp(−th)/(ep + 1 − exp(−th)) with respect to ep at ep = 0 is −1/((exp(th) − 1)(1 − exp(−th))). -/
theorem strong_recombination_first_order_coefficient (th : ℝ) (hth : 0 < th) (hne : 0 + 1 - exp (-th) ≠ 0)
    (hne1 : (exp th - 1) * (1 - exp (-th)) ≠ 0) :
    deriv (fun ep ↦ exp (-th) / (ep + 1 - exp (-th))) 0 = (-1) / ((exp th - 1) * (1 - exp (-th))) := by
  have hder : HasDerivAt (fun ep ↦ exp (-th) / (ep + 1 - exp (-th))) _ 0 :=
    (hasDerivAt_const _ (exp (-th))).fun_div (((hasDerivAt_id' _).add_const 1).sub_const (exp (-th))) (by positivity)
  rw [hder.deriv]
  simp only [Real.exp_add, Real.exp_sub, Real.exp_neg]
  field_simp
  ring

/-- The ratio exp(th)·y of the remaining fraction to the pure wall decay exp(−th) equals 1/(1 + b − b·exp(−th)). -/
theorem ratio_of_remaining_fraction_to_pure_wall_decay (th b y : ℝ) (hth : 0 < th) (hb : 0 < b) (hne : 1 + b * (1 - exp (-th)) ≠ 0)
    (hne1 : 1 + b - b * exp (-th) ≠ 0) (ey : y = exp (-th) / (1 + b * (1 - exp (-th)))) :
    exp th * y = 1 / (1 + b - b * exp (-th)) := by
  subst ey
  simp only [Real.exp_add, Real.exp_sub, Real.exp_neg]
  field_simp
  ring

/-- The ratio to pure wall decay, written as 1/(1 + b − b·q), has derivative b/(1 + b)² with respect to q at q = 0. -/
theorem late_time_first_order_coefficient (b : ℝ) (hb : 0 < b) (hne : 1 + b - b * 0 ≠ 0) :
    deriv (fun q ↦ 1 / (1 + b - b * q)) 0 = b / (1 + b) ^ 2 := by
  have hder : HasDerivAt (fun q ↦ 1 / (1 + b - b * q)) _ 0 :=
    (hasDerivAt_const _ 1).fun_div (((hasDerivAt_id' _).const_mul b).const_sub (1 + b)) (by positivity)
  rw [hder.deriv]
  ring

/-- For positive th and b, the derivative of ln(1 + b(1 − exp(−th)))/b with respect to th equals y, the rate of wall loss in units of k_w·n₀. -/
theorem antiderivative_of_wall_loss_rate (th b y : ℝ) (hth : 0 < th) (hb : 0 < b) (hne : 1 + b * (1 - exp (-th)) ≠ 0)
    (ey : y = exp (-th) / (1 + b * (1 - exp (-th)))) :
    deriv (fun th ↦ log (1 + b * (1 - exp (-th))) / b) th = y := by
  subst ey
  have hder : HasDerivAt (fun th ↦ log (1 + b * (1 - exp (-th))) / b) _ th :=
    (((((hasDerivAt_id' _).fun_neg.exp.const_sub 1).const_mul b).const_add 1).log hne).div_const b
  rw [hder.deriv]
  field_simp

end FluorineAtomsInAHeliumFlow
